import Mathlib

/-!
# Solubility of short phenolic oligomers: the dimer's gap to the exponential bound and the trimer–tetramer difference

An oligomer has n phenolic units. In the developer each unit is ionised independently with probability a, the only symbol in the theorems. The chain counts as soluble when at least half of its units are ionised. Counting ionisation patterns gives the probability Pₙ of being soluble: P₂ = a(2 − a) for the dimer, P₃ = a²(3 − 2a) for the trimer and P₄ = a²(6 − 8a + 3a²) for the tetramer. For 0 < a < 1/2, Pₙ is bounded above by exp(−nD), where D = −½ ln(4a(1 − a)) is the relative entropy per unit of ionised fraction 1/2 with respect to ionised fraction a. For the dimer this bound is 4a(1 − a). These expressions are taken as given; the theorems are algebraic identities between them, stated for a > 0.
-/

open Real

namespace SolubilityOfShortPhenolicOligomersThe

/-- The dimer's bound 4a(1 − a) minus its probability of being soluble, a(2 − a), equals a(2 − 3a). -/
theorem dimer_bound_minus_soluble_probability (a : ℝ) (ha : 0 < a) :
    4 * a * (1 - a) - a * (2 - a) = a * (2 - 3 * a) := by
  ring

/-- The tetramer's probability of being soluble, a²(6 − 8a + 3a²), minus the trimer's, a²(3 − 2a), equals 3a²(1 − a)². -/
theorem tetramer_minus_trimer_soluble_probability (a : ℝ) (ha : 0 < a) :
    a ^ 2 * (6 - 8 * a + 3 * a ^ 2) - a ^ 2 * (3 - 2 * a) = 3 * a ^ 2 * (1 - a) ^ 2 := by
  ring

end SolubilityOfShortPhenolicOligomersThe
